import Mathlib

/-!
# Break-even heat load of a Peltier module on a memory stack

A Peltier module sits between a memory stack dissipating a steady load Q and a vapour chamber with thermal resistance rs to air at absolute temperature ta. Its Seebeck coefficient ss, electrical resistance rr and thermal conductance kk are constant; j is the current. Along the legs, xi runs from 0 (stack, temperature tc) to 1 (chamber, temperature th). Uniform Joule heating gives T(xi) = tc + (th − tc)·xi + j²·rr/(2·kk)·xi·(1 − xi); the upward heat flow is ss·j·T − kk·dT/dxi. Without the module, the stack's top face is at t0 = ta + rs·Q. Write xx = rs·ss·j and ks = kk·rs. The break-even load, where tc = t0, is Q_b = [ss·j·ta − j²·rr/2 − ks·j²·rr/(1 − xx)]/(1 − xx). For xx ≪ 1, tc < t0 approximately requires Q < ss·j·t0 − j²·rr/2 − ks·rr·j², a parabola with vertex at jopt = ss·t0/(rr·(1 + 2·ks)).
-/

open Real

namespace BreakEvenHeatLoadOfA

/-- For the parabolic temperature profile, the upward heat flow at the stack face xi = 0 equals ss·j·tc − j²·rr/2 − kk·(th − tc). -/
theorem heat_flow_at_stack_face (ss rr kk j tc th : ℝ) (hss : 0 < ss) (hrr : 0 < rr) (hkk : 0 < kk) (hj : 0 < j)
    (htc : 0 < tc) (hth : 0 < th) :
    ss * j * (tc + (th - tc) * 0 + j ^ 2 * rr / (2 * kk) * 0 * (1 - 0)) - kk * deriv (fun xi ↦ tc + (th - tc) * xi + j ^ 2 * rr / (2 * kk) * xi * (1 - xi)) 0 = ss * j * tc - j ^ 2 * rr / 2 - kk * (th - tc) := by
  have hder : HasDerivAt (fun xi ↦ tc + (th - tc) * xi + j ^ 2 * rr / (2 * kk) * xi * (1 - xi)) _ 0 :=
    (((hasDerivAt_id' _).const_mul (th - tc)).const_add tc).fun_add (((hasDerivAt_id' _).const_mul (j ^ 2 * rr / (2 * kk))).fun_mul ((hasDerivAt_id' _).const_sub 1))
  rw [hder.deriv]
  field_simp
  ring

/-- For the parabolic temperature profile, the upward heat flow at the vapour chamber face xi = 1 equals ss·j·th + j²·rr/2 − kk·(th − tc). -/
theorem heat_flow_at_vapour_chamber_face (ss rr kk j tc th : ℝ) (hss : 0 < ss) (hrr : 0 < rr) (hkk : 0 < kk) (hj : 0 < j)
    (htc : 0 < tc) (hth : 0 < th) :
    ss * j * (tc + (th - tc) * 1 + j ^ 2 * rr / (2 * kk) * 1 * (1 - 1)) - kk * deriv (fun xi ↦ tc + (th - tc) * xi + j ^ 2 * rr / (2 * kk) * xi * (1 - xi)) 1 = ss * j * th + j ^ 2 * rr / 2 - kk * (th - tc) := by
  have hder : HasDerivAt (fun xi ↦ tc + (th - tc) * xi + j ^ 2 * rr / (2 * kk) * xi * (1 - xi)) _ 1 :=
    (((hasDerivAt_id' _).const_mul (th - tc)).const_add tc).fun_add (((hasDerivAt_id' _).const_mul (j ^ 2 * rr / (2 * kk))).fun_mul ((hasDerivAt_id' _).const_sub 1))
  rw [hder.deriv]
  field_simp
  ring

/-- At the current xx/(rs·ss), with xx ≠ 1, the break-even load satisfies rs·Q_b = ta·xx/(1 − xx) − θ·[xx²/(2·(1 − xx)) + kk·rs·xx²/(1 − xx)²], where θ = rr/(rs·ss²). -/
theorem break_even_load_in_terms_of_dimensionless_current (ss rr kk rs ta xx : ℝ) (hss : 0 < ss) (hrr : 0 < rr) (hkk : 0 < kk) (hrs : 0 < rs)
    (hta : 0 < ta) (hxx : 0 < xx) (hne : 1 - rs * ss * (xx / (rs * ss)) ≠ 0)
    (hne1 : 1 - xx ≠ 0) (hne2 : 2 * (1 - xx) ≠ 0) (hne3 : (1 - xx) ^ 2 ≠ 0) :
    rs * ((ss * (xx / (rs * ss)) * ta - (xx / (rs * ss)) ^ 2 * rr / 2 - kk * rs * (xx / (rs * ss)) ^ 2 * rr / (1 - rs * ss * (xx / (rs * ss)))) / (1 - rs * ss * (xx / (rs * ss)))) = ta * xx / (1 - xx) - rr / (rs * ss ^ 2) * (xx ^ 2 / (2 * (1 - xx)) + kk * rs * xx ^ 2 / (1 - xx) ^ 2) := by
  field_simp
  ring

/-- At the current jopt, the approximate bound on the load, ss·j·t0 − j²·rr/2 − kk·rs·rr·j², takes the value ss²·t0²/(2·rr·(1 + 2·kk·rs)). -/
theorem approximate_load_bound_at_vertex_current (ss rr kk rs t0 ks jopt : ℝ) (hss : 0 < ss) (hrr : 0 < rr) (hkk : 0 < kk) (hrs : 0 < rs)
    (ht0 : 0 < t0) (eks : ks = kk * rs) (ejopt : jopt = ss * t0 / (rr * (1 + 2 * ks))) :
    ss * jopt * t0 - jopt ^ 2 * rr / 2 - kk * rs * rr * jopt ^ 2 = ss ^ 2 * t0 ^ 2 / (2 * rr * (1 + 2 * kk * rs)) := by
  subst ejopt eks
  field_simp
  ring

/-- The dimensionless current rs·ss·jopt equals 2·t0/Θ, where Θ = 2·rr·(1 + 2·ks)/(rs·ss²). -/
theorem dimensionless_current_at_vertex (ss rr kk rs t0 ks jopt : ℝ) (hss : 0 < ss) (hrr : 0 < rr) (hkk : 0 < kk) (hrs : 0 < rs)
    (ht0 : 0 < t0) (eks : ks = kk * rs) (ejopt : jopt = ss * t0 / (rr * (1 + 2 * ks))) :
    rs * ss * jopt = 2 * t0 / (2 * rr / (rs * ss ^ 2) * (1 + 2 * ks)) := by
  subst ejopt eks
  field_simp

end BreakEvenHeatLoadOfA
